import Mathlib

/-!
# Inverting a series of dipole resonances of H⁻

Below the N = 2 thresholds of hydrogen, an outer electron feels the dipole potential a/(2r²), in atomic units, with a = −1/4 − ν². With an energy-independent core boundary condition and threshold splittings treated to first order, three consecutive H⁻ resonances (J = 0, even parity) lie at

E₁ = ss − ep·qq², E₂ = ss − ep·qq, E₃ = ss − ep,

measured from the 2p₁/₂ threshold. These forms are taken as premises. Here ss is the common shift due to the Lamb and fine-structure splittings (the apparent series limit), ep is the binding energy of the third resonance relative to ss, and qq = exp(2π/ν) is the ratio of the geometric series. The gaps are g₁ = E₂ − E₁ and g₂ = E₃ − E₂. Errors in the positions are represented by displacements t·u1, t·u2, t·u3 of E₁, E₂, E₃; terms such as 0 * u1 correspond to t = 0.
-/

open Real

namespace InvertingASeriesOfDipoleResonances

/-- The three undisplaced positions give the apparent series limit as E₃ + g₂/(g₁/g₂ − 1) = ss, provided g₂ ≠ 0 and g₁/g₂ ≠ 1. -/
theorem series_limit_from_three_positions (ep ss u1 u2 u3 qq : ℝ) (hep : 0 < ep) (hss : 0 < ss) (hqq : 0 < qq)
    (hne : (ss - ep * qq + 0 * u2 - (ss - ep * qq ^ 2 + 0 * u1)) / (ss - ep + 0 * u3 - (ss - ep * qq + 0 * u2)) - 1 ≠ 0)
    (hne1 : ss - ep + 0 * u3 - (ss - ep * qq + 0 * u2) ≠ 0) :
    ss - ep + 0 * u3 + (ss - ep + 0 * u3 - (ss - ep * qq + 0 * u2)) / ((ss - ep * qq + 0 * u2 - (ss - ep * qq ^ 2 + 0 * u1)) / (ss - ep + 0 * u3 - (ss - ep * qq + 0 * u2)) - 1) = ss := by
  grind

/-- When E₁, E₂, E₃ are displaced by t·u1, t·u2, t·u3, the derivative of the gap ratio g₁/g₂ with respect to t at t = 0 is (−u1 + (1 + qq)·u2 − qq·u3)/g₂, where g₂ = ep·(qq − 1) is the undisplaced gap, assumed nonzero. -/
theorem gap_ratio_deriv_under_position_shifts (ep ss u1 u2 u3 qq : ℝ) (hep : 0 < ep) (hss : 0 < ss) (hqq : 0 < qq)
    (hne : ss - ep + 0 * u3 - (ss - ep * qq + 0 * u2) ≠ 0) (hne1 : ep * (qq - 1) ≠ 0) :
    deriv (fun t ↦ (ss - ep * qq + t * u2 - (ss - ep * qq ^ 2 + t * u1)) / (ss - ep + t * u3 - (ss - ep * qq + t * u2))) 0 = ((-u1) + (1 + qq) * u2 - qq * u3) / (ep * (qq - 1)) := by
  have hder : HasDerivAt (fun t ↦ (ss - ep * qq + t * u2 - (ss - ep * qq ^ 2 + t * u1)) / (ss - ep + t * u3 - (ss - ep * qq + t * u2))) _ 0 :=
    ((((hasDerivAt_id' _).mul_const u2).const_add (ss - ep * qq)).fun_sub (((hasDerivAt_id' _).mul_const u1).const_add (ss - ep * qq ^ 2))).fun_div ((((hasDerivAt_id' _).mul_const u3).const_add (ss - ep)).fun_sub (((hasDerivAt_id' _).mul_const u2).const_add (ss - ep * qq))) (by positivity)
  rw [hder.deriv]
  grind

/-- For qq > 0 with ln qq ≠ 0, the coefficient a = −1/4 − ν² of the potential a/(2r²), with ν = 2π/ln qq, has the derivative ν³/(π·qq) with respect to the series ratio qq. -/
theorem dipole_strength_deriv_wrt_series_ratio (qq : ℝ) (hqq : 0 < qq) (hne : log qq ≠ 0) :
    deriv (fun qq ↦ (-1) / 4 - (2 * π / log qq) ^ 2) qq = (2 * π / log qq) ^ 3 / (π * qq) := by
  have hder : HasDerivAt (fun qq ↦ (-1) / 4 - (2 * π / log qq) ^ 2) _ qq :=
    (((hasDerivAt_const _ (2 * π)).fun_div ((hasDerivAt_id' _).log (by positivity)) hne).fun_pow 2).const_sub ((-1) / 4)
  rw [hder.deriv]
  grind

end InvertingASeriesOfDipoleResonances
